import Mathlib

/-!
# Gas uptake and reaction zone in a bed of shrinking-core spheres

A gas in plug flow passes through a bed of equal spheres and is bound at once at the sharp surface of each sphere's shrinking unreacted core. The only resistance is quasi-steady diffusion through the product layer around the core. Gas stored in voids and pores is neglected, and the reaction zone moves downstream without changing shape.

Here a is the constant sphere radius, y the core radius divided by a, D the effective diffusivity in the product layer (per total layer area), and f the void fraction of the bed. In the first theorem, cg is the local gas concentration in the voids; in the second, it is the concentration at the inlet. The constant k is (1 − f)D/(ua²), where u is the constant superficial gas velocity.
-/

open Real

namespace GasUptakeAndReactionZoneIn

/-- The number of spheres per unit bed volume times the uptake rate of one sphere, 4πDa·cg·y/(1 − y), equals the uptake rate per unit bed volume, 3(1 − f)D·cg·y/(a²(1 − y)). -/
theorem bed_uptake_rate_from_single_sphere_rate (y a D cg f : ℝ) (hy : 0 < y) (ha : 0 < a) (hD : 0 < D) (hcg : 0 < cg) (hf : 0 < f)
    (hne : 1 - y ≠ 0) (hne1 : a ^ 2 * (1 - y) ≠ 0) :
    (1 - f) / (4 * π * a ^ 3 / 3) * 4 * π * D * a * cg * y / (1 - y) = 3 * (1 - f) * D * cg * y / (a ^ 2 * (1 - y)) := by
  field_simp

/-- If the gas concentration is cg(1 − y³) and the radius ratio y changes with distance downstream at the rate k(1 + y + y²)/y, then the concentration gradient along the bed is −3k·cg(1 − y³)y/(1 − y), as the gas balance requires. -/
theorem reaction_zone_profile_satisfies_gas_balance (y cg k : ℝ) (hy : 0 < y) (hcg : 0 < cg) (hk : 0 < k) (hne : 1 - y ≠ 0) :
    deriv (fun y ↦ cg * (1 - y ^ 3)) y * k * (1 + y + y ^ 2) / y = (-3) * k * cg * (1 - y ^ 3) * y / (1 - y) := by
  have hder : HasDerivAt (fun y ↦ cg * (1 - y ^ 3)) _ y :=
    (((hasDerivAt_id' _).fun_pow 3).const_sub 1).const_mul cg
  rw [hder.deriv]
  field_simp
  ring

end GasUptakeAndReactionZoneIn
